import Mathlib

/-!
# Deflection of a Stuck Cantilever at Its Point of Contact

A slender, initially straight beam is clamped at one end above a rigid, flat layer and is held down on it. Slopes are small, and no load acts between the clamp and the contact. The coordinate x runs along the beam from the clamp, and deflection is positive toward the layer. Two shapes are considered. With the outer part lying flat on the layer, the free span has the deflection g(3x²/s² − 2x³/s³). With only the tip touching and free to rotate, the deflection is g(3Lx² − x³)/(2L³). Here g is the gap between the undeflected beam and the layer, s is the length of the free span from the clamp to the contact front, and L is the length of the whole beam.
-/

open Real

namespace DeflectionOfAStuckCantileverAt

/-- For a beam with its outer part flat on the layer, the given deflection of the free span equals the gap g at the contact front x = s. -/
theorem flat_contact_deflection_at_front_eq_gap (s g : ℝ) (hs : 0 < s) (hg : 0 < g) :
    g * (3 * s ^ 2 / s ^ 2 - 2 * s ^ 3 / s ^ 3) = g := by
  field_simp
  ring

/-- For a beam touching the layer only at its tip, the given deflection equals the gap g at the tip x = L. -/
theorem tip_contact_deflection_at_tip_eq_gap (g L : ℝ) (hg : 0 < g) (hL : 0 < L) :
    g * (3 * L * L ^ 2 - L ^ 3) / (2 * L ^ 3) = g := by
  field_simp
  ring

end DeflectionOfAStuckCantileverAt
